import Mathlib

/-!
# Threading dislocation loss and strain relaxation in a strained-layer filter

Threading dislocations run through a strained layer, lay down misfit lines that relax it, and are lost in binary encounters. All threads are mobile and run equally far, and none are created. p0 is their initial number per area and l the distance each has run in the layer. q is the capture radius times a constant dimensionless factor for encounter geometry, reacting fraction and threads lost per reaction. w is the Burgers vector component in the interface, perpendicular to the misfit line. Misfit lines form equally in two perpendicular directions.

For a layer of thickness h, at or above the critical thickness h_c, the residual strain is assumed to be f h_c/h, where f is the magnitude of the mismatch. The remaining fraction of threads is then exp(−A(1 − h_c/h)), with A = 2qf/w, eta = h/h_c − 1 and y = h_c/h.
-/

open Real

namespace ThreadingDislocationLossAndStrainRelaxation

/-- The thread density p0/(1 + q p0 l) has a derivative with respect to run distance l equal to −q times the square of that density. -/
theorem thread_density_satisfies_binary_loss_equation (q p0 l : ℝ) (hq : 0 < q) (hp0 : 0 < p0) (hl : 0 < l) :
    deriv (fun l ↦ p0 / (1 + q * p0 * l)) l = (-q) * (p0 / (1 + q * p0 * l)) ^ 2 := by
  have hder : HasDerivAt (fun l ↦ p0 / (1 + q * p0 * l)) _ l :=
    (hasDerivAt_const _ p0).fun_div (((hasDerivAt_id' _).const_mul (q * p0)).const_add 1) (by positivity)
  rw [hder.deriv]
  field_simp
  ring

/-- The relaxed strain w log(1 + q p0 l)/(2q) grows with run distance l at a rate of w/2 times the thread density p0/(1 + q p0 l). -/
theorem relaxed_strain_rate_eq_half_burgers_component_mul_density (q p0 l w : ℝ) (hq : 0 < q) (hp0 : 0 < p0) (hl : 0 < l) (hw : 0 < w) :
    deriv (fun l ↦ w * log (1 + q * p0 * l) / (2 * q)) l = w / 2 * p0 / (1 + q * p0 * l) := by
  have hder : HasDerivAt (fun l ↦ w * log (1 + q * p0 * l) / (2 * q)) _ l :=
    (((((hasDerivAt_id' _).const_mul (q * p0)).const_add 1).log (by positivity)).const_mul w).div_const (2 * q)
  rw [hder.deriv]
  field_simp

/-- At the critical thickness, eta = 0, the derivative of the remaining fraction of threads with respect to eta is −A. -/
theorem deriv_remaining_fraction_at_critical_thickness (A : ℝ) (hA : 0 < A) :
    deriv (fun eta ↦ exp ((-A) * eta / (1 + eta))) 0 = -A := by
  have hder : HasDerivAt (fun eta ↦ exp ((-A) * eta / (1 + eta))) _ 0 :=
    (((hasDerivAt_id' _).const_mul (-A)).fun_div ((hasDerivAt_id' _).const_add 1) (by positivity)).exp
  rw [hder.deriv]
  norm_num

/-- At y = 0, the thick-layer limit, the derivative of the remaining fraction of threads with respect to y is A exp(−A). -/
theorem deriv_remaining_fraction_at_thick_layer_limit (A : ℝ) (hA : 0 < A) :
    deriv (fun y ↦ exp ((-A) * (1 - y))) 0 = A * exp (-A) := by
  have hder : HasDerivAt (fun y ↦ exp ((-A) * (1 - y))) _ 0 :=
    (((hasDerivAt_id' _).const_sub 1).const_mul (-A)).exp
  rw [hder.deriv]
  ring

end ThreadingDislocationLossAndStrainRelaxation
